import Mathlib

/-!
# Filling of hole traps in a silicon nitride film under constant injection

Holes enter a silicon-rich nitride film at depth x = 0 with constant flux g from time t = 0. Traps start empty and each captures at most one hole, irreversibly, at the rate a times the local flux; a is a constant capture area. Free holes are negligible in the hole count, and there is no recombination. Write w = exp(a g t).

For uniform trap density n, the filled fraction is fill = (w − 1)/(w + exp(a n x) − 1), and the local hole flux is flux = g w/(w + exp(a n x) − 1).

For trap density n + b x, with gradient b, ug = 1 + (w − 1) exp(−a (n x + b x²/2)). Then ln(ug)/a holes per area have crossed depth x, and the filled fraction is 1 − 1/ug. The quantities x, t, a, n, g, b are positive.
-/

open Real

namespace FillingOfHoleTrapsInA

/-- For uniform trap density, the closed-form filled fraction satisfies the capture equation: its time derivative at fixed depth equals the capture area times the local hole flux times the empty fraction. -/
theorem filled_fraction_satisfies_capture_equation (x t a n g w fill flux : ℝ) (hx : 0 < x) (ht : 0 < t) (ha : 0 < a) (hn : 0 < n)
    (hg : 0 < g) (hne : w + exp (a * n * x) - 1 ≠ 0)
    (hne1 : exp (a * g * t) + exp (a * n * x) - 1 ≠ 0) (ew : w = exp (a * g * t))
    (efill : fill = (w - 1) / (w + exp (a * n * x) - 1))
    (eflux : flux = g * w / (w + exp (a * n * x) - 1)) :
    deriv (fun t ↦ (exp (a * g * t) - 1) / (exp (a * g * t) + exp (a * n * x) - 1)) t = a * flux * (1 - fill) := by
  subst eflux efill ew
  have hder : HasDerivAt (fun t ↦ (exp (a * g * t) - 1) / (exp (a * g * t) + exp (a * n * x) - 1)) _ t :=
    (((hasDerivAt_id' _).const_mul (a * g)).exp.sub_const 1).fun_div ((((hasDerivAt_id' _).const_mul (a * g)).exp.add_const (exp (a * n * x))).sub_const 1) hne1
  rw [hder.deriv]
  field_simp

/-- For uniform trap density, the closed forms satisfy the hole balance: the depth derivative of the local flux equals −n times the time derivative of the filled fraction. -/
theorem flux_loss_with_depth_equals_trapping_rate (x t a n g : ℝ) (hx : 0 < x) (ht : 0 < t) (ha : 0 < a) (hn : 0 < n) (hg : 0 < g)
    (hne : exp (a * g * t) + exp (a * n * x) - 1 ≠ 0) :
    deriv (fun x ↦ g * exp (a * g * t) / (exp (a * g * t) + exp (a * n * x) - 1)) x = (-n) * deriv (fun t ↦ (exp (a * g * t) - 1) / (exp (a * g * t) + exp (a * n * x) - 1)) t := by
  have hder1 : HasDerivAt (fun x ↦ g * exp (a * g * t) / (exp (a * g * t) + exp (a * n * x) - 1)) _ x :=
    (hasDerivAt_const _ (g * exp (a * g * t))).fun_div ((((hasDerivAt_id' _).const_mul (a * n)).exp.const_add (exp (a * g * t))).sub_const 1) hne
  have hder2 : HasDerivAt (fun t ↦ (exp (a * g * t) - 1) / (exp (a * g * t) + exp (a * n * x) - 1)) _ t :=
    (((hasDerivAt_id' _).const_mul (a * g)).exp.sub_const 1).fun_div ((((hasDerivAt_id' _).const_mul (a * g)).exp.add_const (exp (a * n * x))).sub_const 1) hne
  rw [hder1.deriv, hder2.deriv]
  ring

/-- For a trap density n + b x that rises linearly with depth, the depth derivative of ln(ug)/a, the number of holes per area that have crossed depth x, equals minus the local trap density times the filled fraction 1 − 1/ug. -/
theorem crossed_holes_satisfy_depth_equation_for_linear_trap_density (x t a n g b w ug : ℝ) (hx : 0 < x) (ht : 0 < t) (ha : 0 < a) (hn : 0 < n) (hg : 0 < g)
    (hb : 0 < b) (hne : ug ≠ 0) (ew : w = exp (a * g * t))
    (eug : ug = 1 + (w - 1) * exp ((-a) * (n * x + b * x ^ 2 / 2))) :
    deriv (fun x ↦ log (1 + (exp (a * g * t) - 1) * exp ((-a) * (n * x + b * x ^ 2 / 2))) / a) x = (-(n + b * x)) * (1 - 1 / ug) := by
  subst eug ew
  have hder : HasDerivAt (fun x ↦ log (1 + (exp (a * g * t) - 1) * exp ((-a) * (n * x + b * x ^ 2 / 2))) / a) _ x :=
    (((((((hasDerivAt_id' _).const_mul n).fun_add ((((hasDerivAt_id' _).fun_pow 2).const_mul b).div_const 2)).const_mul (-a)).exp.const_mul (exp (a * g * t) - 1)).const_add 1).log (by positivity)).div_const a
  rw [hder.deriv]
  grind

end FillingOfHoleTrapsInA
